import Mathlib

/-!
# Excess noise of an electron avalanche with dead space

In an avalanche photodiode with a uniform field, only electrons ionise. An electron starting without kinetic energy ionises after a path x with density a·exp(−a(x − d)) beyond the dead space d, and zero before it. The injected electron starts this way, as do both electrons after each ionisation, independently of each other. In a wide multiplication zone the mean gain grows as exp(s·W) with the zone width W.

The symbol v is the ratio s/a. H2 is the Laplace transform of the path density, ∫₀^∞ h(x)·exp(−p·x) dx with h the density, taken at p = 2s. The growth condition for s gives it the value (1 + v)²/(4(1 + 2v)), which is a premise here. The excess noise factor ⟨N²⟩/⟨N⟩², with N the number of electrons leaving the zone per injected electron, tends to 2·H2/(1 − 2·H2) as the zone is widened.
-/

open Real

namespace ExcessNoiseOfAnElectronAvalanche

/-- With the given value of H2, the wide-zone excess noise factor 2·H2/(1 − 2·H2) equals (1 + v)²/(1 + 2v − v²), where v is the ratio of the gain's growth rate s to the ionisation rate a beyond the dead space. -/
theorem excess_noise_limit_eq_ratio_in_v (v H2 : ℝ) (hv : 0 < v) (hne : 1 - 2 * H2 ≠ 0) (hne1 : 1 + 2 * v - v ^ 2 ≠ 0)
    (eH2 : H2 = (1 + v) ^ 2 / (4 * (1 + 2 * v))) :
    2 * H2 / (1 - 2 * H2) = (1 + v) ^ 2 / (1 + 2 * v - v ^ 2) := by
  subst eH2
  grind

/-- With the same value of H2, the wide-zone excess noise factor equals 1/(1 − 2r²), where r = v/(1 + v) is the growth rate s divided by a + s. -/
theorem excess_noise_limit_eq_inv_one_sub_two_sq (v H2 : ℝ) (hv : 0 < v) (hne : 1 - 2 * H2 ≠ 0) (hne1 : 1 - 2 * (v / (1 + v)) ^ 2 ≠ 0)
    (eH2 : H2 = (1 + v) ^ 2 / (4 * (1 + 2 * v))) :
    2 * H2 / (1 - 2 * H2) = 1 / (1 - 2 * (v / (1 + v)) ^ 2) := by
  subst eH2
  grind

end ExcessNoiseOfAnElectronAvalanche
